import Mathlib

/-!
# Energy shift of a Fermi gas around a pinned ion at fixed particle number

Non-interacting ⁶Li atoms in one spin state form a large zero-temperature Fermi gas around a pinned Ba⁺ ion, modelled as a static zero-range potential. The symbol hb is ħ, ms the atomic mass m, kf the Fermi wavenumber k_F, and asc the scattering length a (its Born value for a weak potential). The density is n = k_F³/(6π²) and the Fermi energy is E_F = ħ²k_F²/(2m). With wavenumber k, x = k/k_F and y = 1/(k_F·a). The s-wave phase shift is δ₀ = π/2 + arctan(y/x), equal to δ_F = π/2 + arctan y at k_F.

The following are taken as given. At fixed chemical potential E_F, the ion changes the energy by W = −E_F(y + y²δ_F)/π and the atom number by ΔN = δ_F/π. At fixed atom number, the energy shift is ΔE = W − E_F·ΔN. For a weak potential, the first-order shift is 2πħ²an/m.
-/

open Real

namespace EnergyShiftOfAFermiGas

/-- For x > 0, the derivative of the phase shift δ₀ = π/2 + arctan(y/x) with respect to x, at fixed y, is −y/(x² + y²). -/
theorem s_wave_phase_shift_derivative (x y : ℝ) (hx : 0 < x) (hne : x ^ 2 + y ^ 2 ≠ 0) :
    deriv (fun x ↦ π / 2 + arctan (y / x)) x = (-y) / (x ^ 2 + y ^ 2) := by
  have hder : HasDerivAt (fun x ↦ π / 2 + arctan (y / x)) _ x :=
    ((hasDerivAt_const _ y).fun_div (hasDerivAt_id' _) (by positivity)).arctan.const_add (π / 2)
  rw [hder.deriv]
  field_simp
  ring

/-- For positive ħ, m, k_F and a, the first-order energy shift 2πħ²an/m equals 2E_F·k_F·a/(3π), where n = k_F³/(6π²) and E_F = ħ²k_F²/(2m). -/
theorem first_order_shift_in_terms_of_fermi_energy (hb ms kf asc : ℝ) (hhb : 0 < hb) (hms : 0 < ms) (hkf : 0 < kf) (hasc : 0 < asc) :
    2 * π * hb ^ 2 * asc * (kf ^ 3 / (6 * π ^ 2)) / ms = 2 * (hb ^ 2 * kf ^ 2 / (2 * ms)) * kf * asc / (3 * π) := by
  field_simp
  ring

/-- Subtracting ΔN = δ_F/π from W/E_F = −(y + y²δ_F)/π gives −[(1 + y²)(π/2 + arctan y) + y]/π, the expression for ΔE/E_F at fixed atom number. -/
theorem fixed_number_energy_shift_closed_form (y : ℝ) :
    (-(y + y ^ 2 * (π / 2 + arctan y))) / π - (π / 2 + arctan y) / π = (-((1 + y ^ 2) * (π / 2 + arctan y) + y)) / π := by
  ring

end EnergyShiftOfAFermiGas
